import Mathlib

/-!
# Dipole moment of a polarisable ion pair, and its induction energy with the self-energies wrongly omitted

A cation (charge +e) and an anion (charge −e) at distance r carry linearly induced point dipoles μ₁ and μ₂, counted positive from cation to anion. Each ion feels the other's charge and dipole. x and y are the polarisability volumes of cation and anion, and k = 1/(4πε₀). Dn = r⁶ − 4xy, assumed nonzero, and Nn = r³(x + y) + 4xy are abbreviations.

P1 = μ₁/e and P2 = μ₂/e are the induced dipoles divided by e. Their self-consistent values, P1 = rx(r³ + 2y)/Dn and P2 = ry(r³ + 2x)/Dn, are taken as premises.

Gwrong is the closed form of a faulty induction energy, divided by ke². This energy counts only the charge–dipole and dipole–dipole interactions and omits the self-energies kμ₁²/(2x) and kμ₂²/(2y) needed to create the dipoles.
-/

open Real

namespace DipoleMomentOfAPolarisableIon

/-- At the self-consistent dipoles, the charge–dipole and dipole–dipole interactions without the self-energies, divided by ke², add up to Gwrong = −[Nn/Dn + 2xy(r³ + 2x)(r³ + 2y)/Dn²]/r. -/
theorem faulty_induction_energy_closed_form (r x y Dn Nn Gwrong P1 P2 : ℝ) (hr : 0 < r) (hx : 0 < x) (hy : 0 < y) (hne : Dn ≠ 0)
    (hne1 : Dn ^ 2 ≠ 0) (eDn : Dn = r ^ 6 - 4 * x * y)
    (eNn : Nn = r ^ 3 * (x + y) + 4 * x * y)
    (eGwrong : Gwrong = (-(Nn / Dn + 2 * x * y * (r ^ 3 + 2 * x) * (r ^ 3 + 2 * y) / Dn ^ 2)) / r)
    (eP1 : P1 = r * x * (r ^ 3 + 2 * y) / Dn) (eP2 : P2 = r * y * (r ^ 3 + 2 * x) / Dn) :
    (-(P1 + P2)) / r ^ 2 - 2 * P1 * P2 / r ^ 3 = Gwrong := by
  subst eP2 eP1 eGwrong eNn eDn
  field_simp
  ring

/-- At the self-consistent dipoles, the pair's dipole moment divided by e and counted from anion to cation, r − P1 − P2, equals r(1 − Nn/Dn). -/
theorem ion_pair_dipole_moment_closed_form (r x y Dn Nn P1 P2 : ℝ) (hr : 0 < r) (hx : 0 < x) (hy : 0 < y) (hne : Dn ≠ 0)
    (eDn : Dn = r ^ 6 - 4 * x * y) (eNn : Nn = r ^ 3 * (x + y) + 4 * x * y)
    (eP1 : P1 = r * x * (r ^ 3 + 2 * y) / Dn) (eP2 : P2 = r * y * (r ^ 3 + 2 * x) / Dn) :
    r - P1 - P2 = r * (1 - Nn / Dn) := by
  subst eP2 eP1 eNn eDn
  ring

end DipoleMomentOfAPolarisableIon
